import Mathlib

/-!
# Oxygen transfer from HfO₂ to a silicon gate: cancellation of the oxygen chemical potential

One O atom leaves HfO₂ and oxidises gate silicon, forming half an SiO₂ unit. The vacancy becomes doubly positive; its two electrons enter the gate at the fixed Fermi level fermi. Entropy, pressure–volume terms and vacancy–gate electrostatics are neglected.

Eperf, Eneut and Eplus are the energies of HfO₂ without a vacancy, with a neutral vacancy and with a doubly positive one. Esi is the energy per Si atom, Eox the energy per SiO₂ unit, and mu the oxygen chemical potential per atom. Electron energies are measured upwards from the silicon conduction-band edge.

The premises define the neutral vacancy's formation energy evac = Eneut − Eperf + mu, the formation enthalpy per SiO₂ unit hform = Eox − Esi − 2·mu, and the vacancy's (2+/0) transition level, level = (Eneut − Eplus)/2. The derivatives with respect to mu have these expressions written out and hold everything else fixed.
-/

open Real

namespace OxygenTransferFromHfoToA

/-- The incorrect sum evac + hform − 2(level − fermi), which counts a whole SiO₂ unit for one O atom, has derivative −1 with respect to the oxygen chemical potential. -/
theorem sum_with_full_oxidation_enthalpy_has_mu_derivative_neg_one (Eperf Eneut Eplus Esi Eox mu fermi : ℝ) :
    deriv (fun mu ↦ Eneut - Eperf + mu + (Eox - Esi - 2 * mu) - 2 * ((Eneut - Eplus) / 2 - fermi)) mu = -1 := by
  have hder : HasDerivAt (fun mu ↦ Eneut - Eperf + mu + (Eox - Esi - 2 * mu) - 2 * ((Eneut - Eplus) / 2 - fermi)) _ mu :=
    (((hasDerivAt_id' _).const_add (Eneut - Eperf)).fun_add (((hasDerivAt_id' _).const_mul 2).const_sub (Eox - Esi))).sub_const (2 * ((Eneut - Eplus) / 2 - fermi))
  rw [hder.deriv]
  ring

/-- The reaction energy evac + hform/2 − 2(level − fermi), which counts half an SiO₂ unit for one O atom, has derivative zero with respect to the oxygen chemical potential. -/
theorem sum_with_half_oxidation_enthalpy_has_mu_derivative_zero (Eperf Eneut Eplus Esi Eox mu fermi : ℝ) :
    deriv (fun mu ↦ Eneut - Eperf + mu + (Eox - Esi - 2 * mu) / 2 - 2 * ((Eneut - Eplus) / 2 - fermi)) mu = 0 := by
  have hder : HasDerivAt (fun mu ↦ Eneut - Eperf + mu + (Eox - Esi - 2 * mu) / 2 - 2 * ((Eneut - Eplus) / 2 - fermi)) _ mu :=
    (((hasDerivAt_id' _).const_add (Eneut - Eperf)).fun_add ((((hasDerivAt_id' _).const_mul 2).const_sub (Eox - Esi)).div_const 2)).sub_const (2 * ((Eneut - Eplus) / 2 - fermi))
  rw [hder.deriv]
  ring

/-- The reaction energy evac + hform/2 − 2(level − fermi) equals Eplus + 2·fermi − Eperf + (Eox − Esi)/2, the energy of the products minus that of the reactants. This expression contains neither the oxygen chemical potential nor the energy of the oxide with a neutral vacancy. -/
theorem reaction_energy_eq_total_energy_difference (Eperf Eneut Eplus Esi Eox mu fermi evac hform level : ℝ)
    (eevac : evac = Eneut - Eperf + mu) (ehform : hform = Eox - Esi - 2 * mu)
    (elevel : level = (Eneut - Eplus) / 2) :
    evac + hform / 2 - 2 * (level - fermi) = Eplus + 2 * fermi - Eperf + (Eox - Esi) / 2 := by
  subst elevel ehform eevac
  ring

end OxygenTransferFromHfoToA
